import Mathlib

/-!
# Circularly polarised waves and Faraday rotation in a magnetised plasma

A weak wave travels along a static magnetic field, the z axis, through a plasma of cold, collisionless electrons and immobile ions. Units make the speed of light, the electron's charge-to-mass ratio e/m and the wave's electric amplitude 1. Here t is time, u the position along z, w the angular frequency of the wave, q its wave number, a the electron cyclotron frequency and p the plasma frequency. The R wave turns right-handedly about the static field, with electric components (cos(w·t − q·u), sin(w·t − q·u)) along x and y; the L wave turns the other way. At u = 0 the R wave gives electrons the velocity (−sin(w·t), cos(w·t))/(w − a). For the rotation, backward wavelets are neglected; per unit length, the plasma then turns the R field by the angle p²/(2(w − a)) and the L field by −p²/(2(w + a)).
-/

open Real

namespace CircularlyPolarisedWavesAndFaradayRotation

/-- At u = 0, the electron velocity in the R wave satisfies the x component of the equation of motion: the acceleration is the sum of the electric term −cos(w·t) and the magnetic term −a·cos(w·t)/(w − a). -/
theorem r_wave_electron_velocity_satisfies_x_equation_of_motion (a w t : ℝ) (ha : 0 < a) (hw : 0 < w) (hne : w - a ≠ 0) :
    deriv (fun t ↦ (-sin (w * t)) / (w - a)) t = (-cos (w * t)) - a * cos (w * t) / (w - a) := by
  have hder : HasDerivAt (fun t ↦ (-sin (w * t)) / (w - a)) _ t :=
    ((hasDerivAt_id' _).const_mul w).sin.fun_neg.div_const (w - a)
  rw [hder.deriv]
  field_simp
  ring

/-- The R wave's magnetic component −(q/w)·sin(w·t − q·u) along x and its electric component sin(w·t − q·u) along y satisfy the x component of Faraday's law: the time derivative of the first equals the derivative of the second with respect to position u. -/
theorem r_wave_fields_satisfy_x_component_of_faraday_law (q w t u : ℝ) (hq : 0 < q) (hw : 0 < w) :
    deriv (fun t ↦ (-(q / w)) * sin (w * t - q * u)) t = deriv (fun u ↦ sin (w * t - q * u)) u := by
  have hder1 : HasDerivAt (fun t ↦ (-(q / w)) * sin (w * t - q * u)) _ t :=
    (((hasDerivAt_id' _).const_mul w).sub_const (q * u)).sin.const_mul (-(q / w))
  have hder2 : HasDerivAt (fun u ↦ sin (w * t - q * u)) _ u :=
    (((hasDerivAt_id' _).const_mul q).const_sub (w * t)).sin
  rw [hder1.deriv, hder2.deriv]
  field_simp

/-- Half the sum of the angles by which the plasma turns the R and L fields per unit length, which is the rotation of the plane of polarisation per unit length, equals p²·a/(2(w² − a²)). -/
theorem faraday_rotation_per_length_from_r_and_l_angles (a p w : ℝ) (ha : 0 < a) (hp : 0 < p) (hw : 0 < w) (hne : 2 * (w - a) ≠ 0)
    (hne1 : 2 * (w ^ 2 - a ^ 2) ≠ 0) :
    (p ^ 2 / (2 * (w - a)) - p ^ 2 / (2 * (w + a))) / 2 = p ^ 2 * a / (2 * (w ^ 2 - a ^ 2)) := by
  grind

end CircularlyPolarisedWavesAndFaradayRotation
